import Mathlib

/-!
# Parabolic multifractal spectrum at a metal–insulator transition

An electron eigenstate at a disorder-driven metal–insulator transition lives on a d-dimensional lattice with L^d sites, where L is the sample length in lattice constants. Its probability on site i is pᵢ. The disorder average of the moment ∑ᵢ pᵢ^q, of order q > 0, scales as L^(−τ(q)). The exponent is assumed to have the parabolic form τ(q) = d(q − 1) + g q(1 − q), where g > 0 is the coefficient of q(1 − q) and measures how unevenly the state is spread.

Sites are labelled by the exponent x in pᵢ = L^(−x). The mean number of sites with exponent near x scales as L^(f(x)), with the multifractal spectrum f(x) = d − (x − d − g)²/(4g). Its maximum lies at x = d + g.
-/

open Real

namespace ParabolicMultifractalSpectrumAtAMetal

/-- For the parabolic moment exponent τ(q), the derivative with respect to the moment order q is d + g − 2gq. -/
theorem deriv_moment_exponent (q d g : ℝ) (hq : 0 < q) (hd : 0 < d) (hg : 0 < g) :
    deriv (fun q ↦ d * (q - 1) + g * q * (1 - q)) q = d + g - 2 * g * q := by
  have hder : HasDerivAt (fun q ↦ d * (q - 1) + g * q * (1 - q)) _ q :=
    (((hasDerivAt_id' _).sub_const 1).const_mul d).fun_add (((hasDerivAt_id' _).const_mul g).fun_mul ((hasDerivAt_id' _).const_sub 1))
  rw [hder.deriv]
  ring

/-- The Legendre transform of the parabolic moment exponent, q·dτ/dq − τ(q), equals d − gq². -/
theorem legendre_transform_moment_exponent (q d g : ℝ) (hq : 0 < q) (hd : 0 < d) (hg : 0 < g) :
    q * deriv (fun q ↦ d * (q - 1) + g * q * (1 - q)) q - (d * (q - 1) + g * q * (1 - q)) = d - g * q ^ 2 := by
  have hder : HasDerivAt (fun q ↦ d * (q - 1) + g * q * (1 - q)) _ q :=
    (((hasDerivAt_id' _).sub_const 1).const_mul d).fun_add (((hasDerivAt_id' _).const_mul g).fun_mul ((hasDerivAt_id' _).const_sub 1))
  rw [hder.deriv]
  ring

/-- At the site exponent x = d + g − 2gq, the parabolic spectrum f(x) has the value d − gq². -/
theorem multifractal_spectrum_value (q d g : ℝ) (hq : 0 < q) (hd : 0 < d) (hg : 0 < g) :
    d - (d + g - 2 * g * q - d - g) ^ 2 / (4 * g) = d - g * q ^ 2 := by
  field_simp
  ring

/-- At the site exponent x = d + g − 2gq, the slope df/dx of the parabolic spectrum equals the moment order q. -/
theorem multifractal_spectrum_slope (q d g : ℝ) (hq : 0 < q) (hd : 0 < d) (hg : 0 < g) :
    deriv (fun x ↦ d - (x - d - g) ^ 2 / (4 * g)) (d + g - 2 * g * q) = q := by
  have hder : HasDerivAt (fun x ↦ d - (x - d - g) ^ 2 / (4 * g)) _ (d + g - 2 * g * q) :=
    (((((hasDerivAt_id' _).sub_const d).sub_const g).fun_pow 2).div_const (4 * g)).const_sub d
  rw [hder.deriv]
  field_simp
  ring

end ParabolicMultifractalSpectrumAtAMetal
